import Mathlib

/-!
# Leading-order ground-level error of a DVR for a stiffened Morse oscillator

A Morse oscillator with potential Dₑ(1−exp(−ax))², reduced mass μ and harmonic frequency ω is stiffened by κx²/2. A discrete variable representation (DVR) keeps the lowest N Morse eigenfunctions and evaluates the added term by quadrature. With χ=ħω/(4Dₑ) and η=κ/(μω²), the symbol rv is the positive ratio η/χ.

The following are premises. For small χ at fixed rv and N≥2, the DVR ground level minus the true one is, to leading order,

δE = ħω·χᴺ·N!·[N·F_N² − (rv/4)·G_N²].

The first term comes from basis truncation, the second from quadrature. F_N and G_N are the coefficients of uᴺ, with u=exp(ax)−1, in

F = 1−(rv/8)u²+(rv/12)u³+…,
G = F·ln(1+u) = u−u²/2+(1/3−rv/8)u³+…,

where F is the leading-order ratio of the true ground state to the Morse ground state. The theorems simplify the resulting expressions for δE/(ħωχᴺ).
-/

open Real

namespace LeadingOrderGroundLevelErrorOf

/-- For N = 2, with F₂ = −rv/8 and G₂ = −1/2, the leading-order expression for δE/(ħωχ²) equals rv(rv − 2)/16. -/
theorem ground_level_error_coefficient_two_functions (rv : ℝ) (hrv : 0 < rv) :
    2 * (2 * (rv / 8) ^ 2 - rv / 4 * (1 / 2) ^ 2) = rv * (rv - 2) / 16 := by
  ring

/-- For N = 3, with F₃ = rv/12 and G₃ = 1/3 − rv/8, the leading-order expression for δE/(ħωχ³) equals −rv/6 + rv²/4 − 3rv³/128. -/
theorem ground_level_error_coefficient_three_functions (rv : ℝ) (hrv : 0 < rv) :
    6 * (3 * (rv / 12) ^ 2 - rv / 4 * (1 / 3 - rv / 8) ^ 2) = (-rv) / 6 + rv ^ 2 / 4 - 3 * rv ^ 3 / 128 := by
  ring

end LeadingOrderGroundLevelErrorOf
